import Mathlib

/-!
# Static permittivity of ice with ionic and Bjerrum defects

In ice, ionic defects (charges ±ci, partial conductivity si) and Bjerrum defects (charges ±cb, partial conductivity sb) carry current and shift the protons on the bonds. The vector Ω records these shifts: it is the sum, per unit volume, of vectors from the bond centres towards the protons, each half an oxygen–oxygen distance long. The free energy per volume is taken as ΦΩ²/2, and P = ε₀Φ. The premise is that the defects contribute

(si/ci − sb/cb)² / (P (si/ci² + sb/cb²)²)

to the static relative permittivity.

The mean q of the molecules' unit dipole vectors has components x, y, z, all taken as positive. The first theorem considers a molecule whose four bonds point along (1, 1, 1)/√3, (1, −1, −1)/√3, (−1, 1, −1)/√3 and (−1, −1, 1)/√3.
-/

open Real

namespace StaticPermittivityOfIceWithIonic

/-- The squares of the projections of q onto the four bond directions of the molecule add up to 4/3 of the squared length of q. -/
theorem sum_sq_projections_on_tetrahedral_bonds (x y z : ℝ) (hx : 0 < x) (hy : 0 < y) (hz : 0 < z) :
    ((x + y + z) ^ 2 + (x - y - z) ^ 2 + ((-x) + y - z) ^ 2 + ((-x) - y + z) ^ 2) / 3 = 4 * (x ^ 2 + y ^ 2 + z ^ 2) / 3 := by
  ring

/-- When the Bjerrum conductivity is zero, the expression for the defect contribution to the static relative permittivity equals ci²/P. -/
theorem permittivity_contribution_ionic_defects_alone (si ci cb P : ℝ) (hsi : 0 < si) (hci : 0 < ci) (hcb : 0 < cb) (hP : 0 < P)
    (hne : P * (si / ci ^ 2 + 0 / cb ^ 2) ^ 2 ≠ 0) :
    (si / ci - 0 / cb) ^ 2 / (P * (si / ci ^ 2 + 0 / cb ^ 2) ^ 2) = ci ^ 2 / P := by
  field_simp
  ring

/-- When the ionic conductivity is zero, the expression for the defect contribution to the static relative permittivity equals cb²/P. -/
theorem permittivity_contribution_bjerrum_defects_alone (sb ci cb P : ℝ) (hsb : 0 < sb) (hci : 0 < ci) (hcb : 0 < cb) (hP : 0 < P)
    (hne : P * (0 / ci ^ 2 + sb / cb ^ 2) ^ 2 ≠ 0) :
    (0 / ci - sb / cb) ^ 2 / (P * (0 / ci ^ 2 + sb / cb ^ 2) ^ 2) = cb ^ 2 / P := by
  field_simp
  ring

end StaticPermittivityOfIceWithIonic
